import Mathlib

/-!
# Trap emission in constant-capacitance deep-level transient spectroscopy

A pulse fills traps in an n-type Schottky diode at depletion width Wps. From time ts = 0, the capacitance is held constant, fixing the larger width Ws. Traps within the distance lams < Wps of the depletion edge stay filled, so those between depths x₁ = Wps − lams and x₂ = Ws − lams empty, without recapture. The voltage transient's amplitude is proportional to x₂² − x₁².

A two-state trap empties at the constant rate ka. For a centre that loses two electrons in succession, ka is the first emission rate and ka + kd the second, so kd > 0 is their difference. The fractions of these centres holding two electrons and one electron are ptwo = exp(−ka·ts) and pone = (ka/kd)[exp(−ka·ts) − exp(−(ka + kd)·ts)]. The mean number of electrons per centre is 2·ptwo + pone.
-/

open Real

namespace TrapEmissionInConstantCapacitanceDeep

/-- For ts > 0, the filled fraction f = exp(−ka·ts) satisfies the emission equation df/dts = −ka·f. -/
theorem filled_fraction_obeys_emission_equation (ts ka : ℝ) (hts : 0 < ts) (hka : 0 < ka) :
    deriv (fun ts ↦ exp ((-ka) * ts)) ts = (-ka) * exp ((-ka) * ts) := by
  have hder : HasDerivAt (fun ts ↦ exp ((-ka) * ts)) _ ts :=
    ((hasDerivAt_id' _).const_mul (-ka)).exp
  rw [hder.deriv]
  ring

/-- For the boundaries x₁ = Wps − lams and x₂ = Ws − lams of the emitting window, x₂² − x₁² equals (Ws − Wps)(Ws + Wps − 2·lams). -/
theorem window_squared_depth_difference_factorises (Ws Wps lams : ℝ) (hWs : 0 < Ws) (hWps : 0 < Wps) (hlams : 0 < lams) :
    (Ws - lams) ^ 2 - (Wps - lams) ^ 2 = (Ws - Wps) * (Ws + Wps - 2 * lams) := by
  ring

/-- For ts > 0, the time derivative of the one-electron fraction pone equals the gain ka·ptwo from the first emission minus the loss (ka + kd)·pone from the second. -/
theorem one_electron_fraction_obeys_rate_equation (ts ka kd pone ptwo : ℝ) (hts : 0 < ts) (hka : 0 < ka) (hkd : 0 < kd)
    (epone : pone = ka / kd * (exp ((-ka) * ts) - exp ((-(ka + kd)) * ts)))
    (eptwo : ptwo = exp ((-ka) * ts)) :
    deriv (fun ts ↦ ka / kd * (exp ((-ka) * ts) - exp ((-(ka + kd)) * ts))) ts = ka * ptwo - (ka + kd) * pone := by
  subst eptwo epone
  have hder : HasDerivAt (fun ts ↦ ka / kd * (exp ((-ka) * ts) - exp ((-(ka + kd)) * ts))) _ ts :=
    (((hasDerivAt_id' _).const_mul (-ka)).exp.fun_sub ((hasDerivAt_id' _).const_mul (-(ka + kd))).exp).const_mul (ka / kd)
  rw [hder.deriv]
  field_simp
  ring

/-- At ts = 0, the expression for the mean number of electrons per centre, 2·ptwo + pone, equals 2. -/
theorem initial_mean_electron_number_eq_two (ka kd : ℝ) (hka : 0 < ka) (hkd : 0 < kd) :
    2 * exp ((-ka) * 0) + ka / kd * (exp ((-ka) * 0) - exp ((-(ka + kd)) * 0)) = 2 := by
  norm_num

end TrapEmissionInConstantCapacitanceDeep
